import Mathlib

/-!
# Two overlapping orbitals: couplings, second-order level shifts and the secular discriminant

Two real, normalised orbitals, such as nitrogen and boron 2pπ orbitals on neighbouring sites of hexagonal BN, have overlap S and real one-electron Hamiltonian elements H₁₁, H₂₂, H₁₂. Their energy levels E solve the secular equation (H₁₁ − E)(H₂₂ − E) = (H₁₂ − ES)². With the gap Δ = H₂₂ − H₁₁ and the couplings V₁ = H₁₂ − H₁₁S and V₂ = H₁₂ − H₂₂S, the lower level shifts by −V₁²/Δ and the upper by V₂²/Δ, to second order in H₁₂ and S. Adding a constant C to the Hamiltonian adds C to each diagonal element and CS to H₁₂.

In the theorems, a is H₁₁, d is the gap Δ > 0 (so a + d is H₂₂), b is H₁₂, s is the overlap S, taken positive, and w is the constant C.
-/

open Real

namespace TwoOverlappingOrbitalsCouplingsSecondOrder

/-- The coupling V₁ = H₁₂ − H₁₁S is unchanged when H₁₁ is replaced by H₁₁ + C and H₁₂ by H₁₂ + CS. -/
theorem coupling_independent_of_energy_zero (a b w s : ℝ) (hs : 0 < s) :
    b + w * s - (a + w) * s = b - a * s := by
  ring

/-- The sum of the two second-order level shifts, (V₂² − V₁²)/Δ, equals −S(V₁ + V₂). -/
theorem sum_of_second_order_level_shifts (a b d s : ℝ) (hd : 0 < d) (hs : 0 < s) :
    ((b - (a + d) * s) ^ 2 - (b - a * s) ^ 2) / d = (-s) * (b - a * s + (b - (a + d) * s)) := by
  field_simp
  ring

/-- The discriminant of the secular quadratic (1 − S²)E² − (H₁₁ + H₂₂ − 2H₁₂S)E + H₁₁H₂₂ − H₁₂² equals Δ² + 4V₁V₂. -/
theorem secular_discriminant_in_terms_of_gap_and_couplings (a b d s : ℝ) (hd : 0 < d) (hs : 0 < s) :
    (2 * a + d - 2 * b * s) ^ 2 - 4 * (1 - s ^ 2) * (a * (a + d) - b ^ 2) = d ^ 2 + 4 * (b - a * s) * (b - (a + d) * s) := by
  ring

end TwoOverlappingOrbitalsCouplingsSecondOrder
